import Mathlib

/-!
# Pair probabilities for three biased SRAM cells

Three SRAM cells power up to a word of three bits. The bits are independent, and each is 1 with probability x and 0 with probability 1 − x. A codeword of the repetition code {000, 111}, drawn uniformly and independently of the word, is added to it bitwise modulo 2, and the result is published as an offset. The offset reveals the word up to its complement, so the eight words form four pairs: {000, 111}, {001, 110}, {010, 101} and {100, 011}. The theorems concern the probabilities that the power-up word lies in these pairs.
-/

open Real

namespace PairProbabilitiesForThreeBiasedSram

/-- A word with two ones and its complement, with probabilities x²(1 − x) and x(1 − x)², together have probability x(1 − x). -/
theorem mixed_pair_probability (x : ℝ) (hx : 0 < x) :
    x ^ 2 * (1 - x) + x * (1 - x) ^ 2 = x * (1 - x) := by
  ring

/-- The probabilities of the four pairs, x³ + (1 − x)³ for {000, 111} and x(1 − x) for each of the other three, add up to 1. -/
theorem four_pair_probabilities_sum_to_one (x : ℝ) (hx : 0 < x) :
    x ^ 3 + (1 - x) ^ 3 + 3 * x * (1 - x) = 1 := by
  ring

end PairProbabilitiesForThreeBiasedSram
